import Mathlib

/-!
# Piezoresistance of n-type germanium: valley mass contrast and Fermi–Dirac derivatives

Model n-type germanium has four parabolic ⟨111⟩ valleys with longitudinal and transverse masses m_l and m_t; kk is m_l/m_t. Tension along [110], treated to first order at fixed electron density, raises two valleys and lowers two. Their inverse masses along a [110] current are w₊ = 2/(3m_l) + 1/(3m_t) and w₋ = 1/m_t, respectively.

The variable y is the reduced Fermi level (E_F − E_c)/(k_B T), with E_c the band edge. The normalised Fermi–Dirac integrals F_j(y) obey F_j′ = F_(j−1); primes denote derivatives in y, and R_j = F_j′/F_j. For a relaxation time proportional to E^(r−1/2), with E measured from each valley's minimum, the piezoresistance coefficient is proportional to R_r·(w₋ − w₊)/(w₋ + w₊), and its density dependence involves R_r − R_(r−1). The baseline is r = 0, with F₀(y) = log(1 + exp y), where log is the natural logarithm.
-/

open Real

namespace PiezoresistanceOfNTypeGermaniumValley

/-- For a positive mass ratio kk, the inverse masses along [110] in units of 1/m_t, w₋ = 1 and w₊ = 2/(3·kk) + 1/3, satisfy (w₋ − w₊)/(w₋ + w₊) = (kk − 1)/(2·kk + 1). -/
theorem valley_inverse_mass_contrast (kk : ℝ) (hkk : 0 < kk) :
    (1 - (2 / (3 * kk) + 1 / 3)) / (1 + (2 / (3 * kk) + 1 / 3)) = (kk - 1) / (2 * kk + 1) := by
  field_simp
  ring

/-- The derivative of F₀(y) = log(1 + exp y) with respect to the reduced Fermi level y is 1/(1 + exp(−y)). -/
theorem deriv_fermi_dirac_integral_order_zero (y : ℝ) :
    deriv (fun y ↦ log (1 + exp y)) y = 1 / (1 + exp (-y)) := by
  have hder : HasDerivAt (fun y ↦ log (1 + exp y)) _ y :=
    ((hasDerivAt_id' _).exp.const_add 1).log (by positivity)
  rw [hder.deriv]
  simp only [Real.exp_add, Real.exp_sub, Real.exp_neg]
  field_simp
  ring

/-- The logarithmic derivative R₋₁ of F₋₁(y) = 1/(1 + exp(−y)) with respect to the reduced Fermi level y is 1/(1 + exp y). -/
theorem log_deriv_fermi_dirac_integral_order_minus_one (y : ℝ) :
    deriv (fun y ↦ log (1 / (1 + exp (-y)))) y = 1 / (1 + exp y) := by
  have hder : HasDerivAt (fun y ↦ log (1 / (1 + exp (-y)))) _ y :=
    ((hasDerivAt_const _ 1).fun_div ((hasDerivAt_id' _).fun_neg.exp.const_add 1) (by positivity)).log (by positivity)
  rw [hder.deriv]
  simp only [Real.exp_add, Real.exp_sub, Real.exp_neg]
  field_simp
  ring

end PiezoresistanceOfNTypeGermaniumValley
